import Mathlib

/-!
# Harmonic solute–solvent model: identities for the error of the equilibrium-solvation rate

A solute coordinate x and a solvent coordinate sv, both mass-weighted, move classically without friction on the free energy Fm = −we²·x²/2 + wy²·(sv − gs·x)²/2, measured from the saddle. Here we is the angular barrier frequency of the equilibrium-solvation profile, wy the angular solvent frequency, and gs the coupling, the slope of the equilibrium-solvation path sv = gs·x. L is the growth rate of the unstable normal mode, the positive root of the secular polynomial (L² − we²)(L² + wy²) + gs²·wy²·L²; the theorems hold for any positive L. If reactants are in thermal equilibrium and departing trajectories never return, κ = L/we is the model's true rate divided by its equilibrium-solvation rate. Further, zz = κ², a = gs²·wy²/we² and r = wy²/we². Finally, xst is the stationary point of Fm in x at fixed sv.
-/

open Real

namespace HarmonicSoluteSolventModelIdentitiesFor

/-- Expanded, the free energy is the sum of a solute term −(we² − gs²·wy²)·x²/2, a coupling term −gs·wy²·sv·x and a solvent term wy²·sv²/2. The factor we² − gs²·wy² is the squared frozen-solvent barrier frequency. -/
theorem free_energy_expanded_for_frozen_solvent (x sv we wy gs Fm : ℝ) (hwe : 0 < we) (hwy : 0 < wy) (hgs : 0 < gs)
    (eFm : Fm = (-we ^ 2) * x ^ 2 / 2 + wy ^ 2 * (sv - gs * x) ^ 2 / 2) :
    Fm = (-(we ^ 2 - gs ^ 2 * wy ^ 2)) * x ^ 2 / 2 - gs * wy ^ 2 * sv * x + wy ^ 2 * sv ^ 2 / 2 := by
  subst eFm
  ring

/-- The secular polynomial divided by L²·(L² + wy²) equals 1 + gs²·wy²/(wy² + L²) − we²/L². -/
theorem secular_polynomial_divided_form (we wy gs L : ℝ) (hwe : 0 < we) (hwy : 0 < wy) (hgs : 0 < gs) (hL : 0 < L) :
    ((L ^ 2 - we ^ 2) * (L ^ 2 + wy ^ 2) + gs ^ 2 * wy ^ 2 * L ^ 2) / (L ^ 2 * (L ^ 2 + wy ^ 2)) = 1 + gs ^ 2 * wy ^ 2 / (wy ^ 2 + L ^ 2) - we ^ 2 / L ^ 2 := by
  field_simp
  ring

/-- With the slope of the unstable mode, tan θ = gs·wy²/(wy² + L²), inserted, the recrossing expression 1 + (1 + L²/wy²)·tan²θ for 1/κ² equals 1 + gs²·wy²/(wy² + L²). -/
theorem recrossing_expression_at_unstable_mode_slope (wy gs L : ℝ) (hwy : 0 < wy) (hgs : 0 < gs) (hL : 0 < L) :
    1 + (1 + L ^ 2 / wy ^ 2) * (gs * wy ^ 2 / (wy ^ 2 + L ^ 2)) ^ 2 = 1 + gs ^ 2 * wy ^ 2 / (wy ^ 2 + L ^ 2) := by
  field_simp

/-- At fixed a, the squared rate ratio zz = (1 − a − r + √D)/2, where D = (1 − a − r)² + 4r, has derivative (1 − zz)/√D with respect to r. -/
theorem derivative_of_squared_rate_ratio_in_r (a r zz : ℝ) (ha : 0 < a) (hr : 0 < r) (hne : √((1 - a - r) ^ 2 + 4 * r) ≠ 0)
    (ezz : zz = (1 - a - r + √((1 - a - r) ^ 2 + 4 * r)) / 2) :
    deriv (fun r ↦ (1 - a - r + √((1 - a - r) ^ 2 + 4 * r)) / 2) r = (1 - zz) / √((1 - a - r) ^ 2 + 4 * r) := by
  subst ezz
  have hder : HasDerivAt (fun r ↦ (1 - a - r + √((1 - a - r) ^ 2 + 4 * r)) / 2) _ r :=
    (((hasDerivAt_id' _).const_sub (1 - a)).fun_add (((((hasDerivAt_id' _).const_sub (1 - a)).fun_pow 2).fun_add ((hasDerivAt_id' _).const_mul 4)).sqrt (by positivity))).div_const 2
  rw [hder.deriv]
  field_simp
  ring

/-- If we² − gs²·wy² is nonzero, the derivative of the free energy with respect to x at fixed sv vanishes at xst = −gs·wy²·sv/(we² − gs²·wy²). -/
theorem frozen_solvent_free_energy_stationary_point (sv we wy gs xst : ℝ) (hwe : 0 < we) (hwy : 0 < wy) (hgs : 0 < gs)
    (hne : we ^ 2 - gs ^ 2 * wy ^ 2 ≠ 0)
    (exst : xst = (-gs) * wy ^ 2 * sv / (we ^ 2 - gs ^ 2 * wy ^ 2)) :
    deriv (fun x ↦ (-we ^ 2) * x ^ 2 / 2 + wy ^ 2 * (sv - gs * x) ^ 2 / 2) xst + we = we := by
  subst exst
  have hder : HasDerivAt (fun x ↦ (-we ^ 2) * x ^ 2 / 2 + wy ^ 2 * (sv - gs * x) ^ 2 / 2) _ ((-gs) * wy ^ 2 * sv / (we ^ 2 - gs ^ 2 * wy ^ 2)) :=
    ((((hasDerivAt_id' _).fun_pow 2).const_mul (-we ^ 2)).div_const 2).fun_add ((((((hasDerivAt_id' _).const_mul gs).const_sub sv).fun_pow 2).const_mul (wy ^ 2)).div_const 2)
  rw [hder.deriv]
  field_simp
  ring

/-- If we² − gs²·wy² is nonzero, the free energy at x = xst equals wy²·sv²/2 multiplied by we²/(we² − gs²·wy²). -/
theorem free_energy_at_frozen_solvent_stationary_point (sv we wy gs xst : ℝ) (hwe : 0 < we) (hwy : 0 < wy) (hgs : 0 < gs)
    (hne : we ^ 2 - gs ^ 2 * wy ^ 2 ≠ 0) (hne1 : 2 * (we ^ 2 - gs ^ 2 * wy ^ 2) ≠ 0)
    (exst : xst = (-gs) * wy ^ 2 * sv / (we ^ 2 - gs ^ 2 * wy ^ 2)) :
    (-we ^ 2) * xst ^ 2 / 2 + wy ^ 2 * (sv - gs * xst) ^ 2 / 2 = we ^ 2 * wy ^ 2 * sv ^ 2 / (2 * (we ^ 2 - gs ^ 2 * wy ^ 2)) := by
  subst exst
  field_simp
  ring

end HarmonicSoluteSolventModelIdentitiesFor
